import Mathlib

/-!
# Infrared band intensity and frequency of a layer of coupled adsorbed dipoles

Adsorbed molecules (a model of CO on Ru) are point dipoles normal to a perfect conductor, occupying a fraction θ of a triangular lattice. In mean field, all other sites carry θ times a molecule's dipole. The electronic and vibrational polarizability volumes pe and pv and the isolated adsorbate's angular vibration frequency w0 are positive and independent of coverage. Us is the full-layer dipole sum including images, an inverse volume. The screening strength is x = pe·Us·θ, its reciprocal is t = 1/x, and b = pv/pe.

The theorems start from the model's integrated band intensity I = (π·w0²/2)·θ·pv/(1+x)² and its band frequency Ω = w0·√(1+b·x/(1+x)). As coverage varies, I is proportional to x/(1+x)². Normalized to its value at x = 1, it is 4x/(1+x)².
-/

open Real

namespace InfraredBandIntensityAndFrequencyOf

/-- For positive screening strength x, the function x/(1+x)², to which the band intensity is proportional, has derivative (1−x)/(1+x)³ with respect to x. -/
theorem deriv_intensity_shape (x : ℝ) (hx : 0 < x) :
    deriv (fun x ↦ x / (1 + x) ^ 2) x = (1 - x) / (1 + x) ^ 3 := by
  have hder : HasDerivAt (fun x ↦ x / (1 + x) ^ 2) _ x :=
    (hasDerivAt_id' _).fun_div (((hasDerivAt_id' _).const_add 1).fun_pow 2) (by positivity)
  rw [hder.deriv]
  field_simp
  ring

/-- At the coverage θ = 1/(pe·Us), where x = 1, the integrated band intensity equals π·w0²·pv/(8·pe·Us). -/
theorem intensity_at_unit_screening (w0 pe pv Us : ℝ) (hw0 : 0 < w0) (hpe : 0 < pe) (hpv : 0 < pv) (hUs : 0 < Us) :
    π * w0 ^ 2 / 2 * (1 / (pe * Us)) * pv / (1 + pe * Us * (1 / (pe * Us))) ^ 2 = π * w0 ^ 2 * pv / (8 * pe * Us) := by
  field_simp
  ring

/-- The normalized intensity 4x/(1+x)² takes the same value at a positive screening strength and at its reciprocal. -/
theorem normalized_intensity_invariant_under_reciprocal (t : ℝ) (ht : 0 < t) :
    4 * (1 / t) / (1 + 1 / t) ^ 2 = 4 * t / (1 + t) ^ 2 := by
  field_simp
  ring

/-- At x = 0, the derivative of the frequency ratio Ω/w0 with respect to the screening strength x is b/2. -/
theorem frequency_ratio_slope_at_zero_screening (b : ℝ) (hb : 0 < b) :
    deriv (fun x ↦ √(1 + b * x / (1 + x))) 0 = b / 2 := by
  have hder : HasDerivAt (fun x ↦ √(1 + b * x / (1 + x))) _ 0 :=
    ((((hasDerivAt_id' _).const_mul b).fun_div ((hasDerivAt_id' _).const_add 1) (by positivity)).const_add 1).sqrt (by positivity)
  rw [hder.deriv]
  norm_num

/-- At screening strength x = 1/t with t > 0, the frequency ratio Ω/w0 equals √(1+b/(1+t)). -/
theorem frequency_ratio_in_reciprocal_screening (b t : ℝ) (hb : 0 < b) (ht : 0 < t) :
    √(1 + b * (1 / t) / (1 + 1 / t)) = √(1 + b / (1 + t)) := by
  field_simp
  ring

/-- At t = 0, the limit of strong screening, the derivative of the frequency ratio √(1+b/(1+t)) with respect to t is −b·√(1+b)/(2(1+b)). -/
theorem frequency_ratio_slope_in_reciprocal_screening_at_zero (b : ℝ) (hb : 0 < b) :
    deriv (fun t ↦ √(1 + b / (1 + t))) 0 = (-√(1 + b)) * b / (2 * (1 + b)) := by
  have hder : HasDerivAt (fun t ↦ √(1 + b / (1 + t))) _ 0 :=
    (((hasDerivAt_const _ b).fun_div ((hasDerivAt_id' _).const_add 1) (by positivity)).const_add 1).sqrt (by positivity)
  rw [hder.deriv]
  grind

end InfraredBandIntensityAndFrequencyOf
